import Mathlib

/-!
# The rate coefficient of an electric-dipole transition in a radiation field

A nonrelativistic electron bound to an infinitely heavy core makes a transition i → f in isotropic, unpolarized radiation, treated in the electric-dipole approximation by Fermi's golden rule, in SI units. Here w = |E_f − E_i|/ħ is the transition's angular frequency, d = |⟨f|r|i⟩| the magnitude of the position matrix element (a length), q the elementary charge, e0 the vacuum permittivity ε₀, hb the reduced Planck constant ħ, and cc the speed of light. All are positive.

The premises are the golden-rule factor 2π/hb², the squared coupling q²·hb·w/(2·e0) to one field mode, the mode density w²/(2π·cc)³ per polarization and solid angle, and the factor (8π/3)·d² from summing over polarizations and integrating over directions. The quantization volume cancels and is omitted. Their product is the coefficient A: with N photons per mode, the emission rate is A·(N + 1) and the absorption rate is A·N.
-/

open Real

namespace TheRateCoefficientOfAnElectric

/-- The product of the golden-rule factor, the squared coupling, the mode density and the polarization and direction factor equals A = q²·w³·d²/(3π·e0·hb·cc³). -/
theorem golden_rule_factors_multiply_to_dipole_rate_coefficient (w d e0 hb cc q : ℝ) (hw : 0 < w) (hd : 0 < d) (he0 : 0 < e0) (hhb : 0 < hb)
    (hcc : 0 < cc) (hq : 0 < q) :
    2 * π / hb ^ 2 * q ^ 2 * hb * w / (2 * e0) * w ^ 2 / (2 * π * cc) ^ 3 * (8 * π / 3) * d ^ 2 = q ^ 2 * w ^ 3 * d ^ 2 / (3 * π * e0 * hb * cc ^ 3) := by
  field_simp
  ring

/-- The coefficient A = q²·w³·d²/(3π·e0·hb·cc³) equals 4α·w³·d²/(3·cc²), where α = q²/(4π·e0·hb·cc) is the fine-structure constant. -/
theorem dipole_rate_coefficient_in_terms_of_fine_structure_constant (w d e0 hb cc q : ℝ) (hw : 0 < w) (hd : 0 < d) (he0 : 0 < e0) (hhb : 0 < hb)
    (hcc : 0 < cc) (hq : 0 < q) :
    q ^ 2 * w ^ 3 * d ^ 2 / (3 * π * e0 * hb * cc ^ 3) = 4 * (q ^ 2 / (4 * π * e0 * hb * cc)) * w ^ 3 * d ^ 2 / (3 * cc ^ 2) := by
  ring

end TheRateCoefficientOfAnElectric
